import Mathlib

/-!
# Step coverage and effective sticking in a spherical void

A flat wafer surface cuts a spherical void of radius Rs, removing a cap with the fraction ff of the sphere's area. The remaining wall opens through a flat circular mouth, whose rim lies at polar angle θ₀ with cos θ₀ = 1 − 2·ff. Molecules enter with a cosine distribution, fly straight without collisions, stick with constant probability ss at each impact, and otherwise are re-emitted diffusely. A re-emitted molecule escapes with probability ff. Fluxes are steady and the shape is fixed.

With D = ss + (1 − ss)·ff, the particle balance gives the step coverage ff/D (deposition flux on the wall divided by that on the flat wafer) and the effective sticking coefficient ss/D (the fraction of entering molecules that stay). These two expressions are taken as given here.
-/

open Real

namespace StepCoverageAndEffectiveStickingIn

/-- The mouth area π·Rs²·(1 − cos²θ₀), with cos θ₀ = 1 − 2·ff, equals ff times the wall area 4π·Rs²·(1 − ff). -/
theorem mouth_area_eq_cap_fraction_mul_wall_area (ff Rs : ℝ) (hff : 0 < ff) (hRs : 0 < Rs) :
    π * Rs ^ 2 * (1 - (1 - 2 * ff) ^ 2) = ff * 4 * π * Rs ^ 2 * (1 - ff) := by
  ring

/-- For mouth radius a and cavity depth H, with (a/Rs)² = 4·ff·(1 − ff) and H/Rs = 2·(1 − ff), the ratio a²/(a² + H²) equals ff. This ratio is the expression for the first-impact flux at the lowest point divided by the flux on the wafer. -/
theorem direct_flux_ratio_at_bottom_eq_cap_fraction (ff : ℝ) (hff : 0 < ff) (hne : 4 * ff * (1 - ff) + (2 * (1 - ff)) ^ 2 ≠ 0) :
    4 * ff * (1 - ff) / (4 * ff * (1 - ff) + (2 * (1 - ff)) ^ 2) = ff := by
  grind

/-- One minus the probability (1 − ss)(1 − ff) of a further impact equals the sticking probability ss plus the probability (1 − ss)·ff of re-emission and escape. -/
theorem last_impact_probability_eq_stick_plus_escape (ff ss : ℝ) (hff : 0 < ff) (hss : 0 < ss) :
    1 - (1 - ss) * (1 - ff) = ss + (1 - ss) * ff := by
  ring

/-- The step coverage ff/D equals 1/(1 + Λ), with the coverage parameter Λ = ss·(1 − ff)/ff. -/
theorem step_coverage_in_terms_of_coverage_parameter (ff ss : ℝ) (hff : 0 < ff) (hss : 0 < ss) (hne : 1 + ss * (1 - ff) / ff ≠ 0)
    (hne1 : ss + (1 - ss) * ff ≠ 0) :
    1 / (1 + ss * (1 - ff) / ff) = ff / (ss + (1 - ss) * ff) := by
  field_simp
  ring

/-- At fixed ff, the derivative of the step coverage ff/D with respect to the sticking probability ss is −ff·(1 − ff)/D². -/
theorem deriv_step_coverage_wrt_sticking (ff ss : ℝ) (hff : 0 < ff) (hss : 0 < ss) (hne : ss + (1 - ss) * ff ≠ 0)
    (hne1 : (ss + (1 - ss) * ff) ^ 2 ≠ 0) :
    deriv (fun ss ↦ ff / (ss + (1 - ss) * ff)) ss = (-ff) * (1 - ff) / (ss + (1 - ss) * ff) ^ 2 := by
  have hder : HasDerivAt (fun ss ↦ ff / (ss + (1 - ss) * ff)) _ ss :=
    (hasDerivAt_const _ ff).fun_div ((hasDerivAt_id' _).fun_add (((hasDerivAt_id' _).const_sub 1).mul_const ff)) hne
  rw [hder.deriv]
  ring

/-- At fixed ss, the derivative of the step coverage ff/D with respect to the cap fraction ff is ss/D². -/
theorem deriv_step_coverage_wrt_cap_fraction (ff ss : ℝ) (hff : 0 < ff) (hss : 0 < ss) (hne : ss + (1 - ss) * ff ≠ 0)
    (hne1 : (ss + (1 - ss) * ff) ^ 2 ≠ 0) :
    deriv (fun ff ↦ ff / (ss + (1 - ss) * ff)) ff = ss / (ss + (1 - ss) * ff) ^ 2 := by
  have hder : HasDerivAt (fun ff ↦ ff / (ss + (1 - ss) * ff)) _ ff :=
    (hasDerivAt_id' _).fun_div (((hasDerivAt_id' _).const_mul (1 - ss)).const_add ss) hne
  rw [hder.deriv]
  ring

/-- At fixed ff, the derivative of the effective sticking coefficient ss/D with respect to the sticking probability ss is ff/D². -/
theorem deriv_effective_sticking_wrt_sticking (ff ss : ℝ) (hff : 0 < ff) (hss : 0 < ss) (hne : ss + (1 - ss) * ff ≠ 0)
    (hne1 : (ss + (1 - ss) * ff) ^ 2 ≠ 0) :
    deriv (fun ss ↦ ss / (ss + (1 - ss) * ff)) ss = ff / (ss + (1 - ss) * ff) ^ 2 := by
  have hder : HasDerivAt (fun ss ↦ ss / (ss + (1 - ss) * ff)) _ ss :=
    (hasDerivAt_id' _).fun_div ((hasDerivAt_id' _).fun_add (((hasDerivAt_id' _).const_sub 1).mul_const ff)) hne
  rw [hder.deriv]
  ring

/-- At fixed ss, the derivative of the effective sticking coefficient ss/D with respect to the cap fraction ff is −ss·(1 − ss)/D². -/
theorem deriv_effective_sticking_wrt_cap_fraction (ff ss : ℝ) (hff : 0 < ff) (hss : 0 < ss) (hne : ss + (1 - ss) * ff ≠ 0)
    (hne1 : (ss + (1 - ss) * ff) ^ 2 ≠ 0) :
    deriv (fun ff ↦ ss / (ss + (1 - ss) * ff)) ff = (-ss) * (1 - ss) / (ss + (1 - ss) * ff) ^ 2 := by
  have hder : HasDerivAt (fun ff ↦ ss / (ss + (1 - ss) * ff)) _ ff :=
    (hasDerivAt_const _ ss).fun_div (((hasDerivAt_id' _).const_mul (1 - ss)).const_add ss) hne
  rw [hder.deriv]
  ring

end StepCoverageAndEffectiveStickingIn
